import Mathlib

/-!
# Friction with memory and the energy velocity in a Lorentz medium

A non-magnetic medium contains identical oscillators whose friction force responds to the velocity with a delay. The friction element is a spring in series with a dashpot.

In the first theorem, s is time, T the delay time, G the dashpot coefficient, Ff the friction force (positive when it opposes positive velocity) and vf the velocity. Units are chosen so that the force has amplitude 1 and angular frequency 1.

The second theorem concerns a plane wave travelling in one direction, with angular frequency w and complex refractive index nn + i·kk. Gs is the coefficient of the friction in phase with the velocity at this frequency, per oscillator mass. The period-averaged energy density is in units of ε₀|E|² and the energy flux in units of ε₀c|E|², where E is the complex field amplitude and c the vacuum speed of light.
-/

open Real

namespace FrictionWithMemoryAndTheEnergy

/-- For the friction force cos s and the displacement (sin s + T cos s)/G, the delay time times the rate of change of the force, plus the force itself, equals the dashpot coefficient times the velocity. -/
theorem harmonic_motion_satisfies_friction_law_with_memory (G T s Ff vf : ℝ) (hG : 0 < G) (hT : 0 < T) (eFf : Ff = cos s)
    (evf : vf = deriv (fun s ↦ (sin s + T * cos s) / G) s) :
    T * deriv (fun s ↦ cos s) s + Ff = G * vf := by
  subst evf eFf
  have hder1 : HasDerivAt (fun s ↦ cos s) _ s :=
    (hasDerivAt_id' _).cos
  have hder2 : HasDerivAt (fun s ↦ (sin s + T * cos s) / G) _ s :=
    ((hasDerivAt_id' _).sin.fun_add ((hasDerivAt_id' _).cos.const_mul T)).div_const G
  rw [hder1.deriv, hder2.deriv]
  field_simp
  ring

/-- The energy flux nn/2, divided by the sum of the electric plus oscillator energy density and the magnetic energy density, equals 1/(nn + 2·w·kk/Gs). This ratio is the energy velocity in units of c. -/
theorem energy_flux_div_energy_density_eq_energy_velocity (w Gs nn kk : ℝ) (hw : 0 < w) (hGs : 0 < Gs) (hnn : 0 < nn) (hkk : 0 < kk)
    (hne : (nn ^ 2 - kk ^ 2) / 4 + 2 * w * (2 * nn * kk) / (4 * Gs) + (nn ^ 2 + kk ^ 2) / 4 ≠ 0) :
    nn / 2 / ((nn ^ 2 - kk ^ 2) / 4 + 2 * w * (2 * nn * kk) / (4 * Gs) + (nn ^ 2 + kk ^ 2) / 4) = 1 / (nn + 2 * w * kk / Gs) := by
  grind

end FrictionWithMemoryAndTheEnergy
